import Mathlib

/-!
# Error coefficients for inferring the parameters of an oxide-on-silicon slow-wave line

A wide conducting strip lies on lossless oxide of thickness bs, which lies on silicon of thickness hs and conductivity σ above a ground plane. Both metals are perfect conductors, and the frequency is fixed. The following results for the weak-loss slow-wave regime are taken as premises. The measured phase constant ks determines the oxide permittivity, ε ∝ ks²·bs/(bs + hs), and the minimum attenuation, α_min = ks²·hs²/(√3·(bs + hs)), reached at the conductivity σ_opt. The phase ps of the characteristic impedance gives u = ln(σ/σ_opt) = −arsinh(ps/ka), where ka = α_min/ks. The theorems compute derivatives that carry measurement errors in bs, hs and ps into ε, α_min and u respectively. Here log is the natural logarithm.
-/

open Real

namespace ErrorCoefficientsForInferringTheParameters

/-- At fixed phase constant and silicon thickness, the derivative of ln(ks²·bs/(bs + hs)) with respect to ln bs is hs/(bs + hs). This is the relative change of the inferred oxide permittivity per relative change of the oxide thickness. -/
theorem inferred_permittivity_log_sensitivity_to_oxide_thickness (bs hs ks : ℝ) (hbs : 0 < bs) (hhs : 0 < hs) (hks : 0 < ks) :
    bs * deriv (fun bs ↦ log (ks ^ 2 * bs / (bs + hs))) bs = hs / (bs + hs) := by
  have hder : HasDerivAt (fun bs ↦ log (ks ^ 2 * bs / (bs + hs))) _ bs :=
    (((hasDerivAt_id' _).const_mul (ks ^ 2)).fun_div ((hasDerivAt_id' _).add_const hs) (by positivity)).log (by positivity)
  rw [hder.deriv]
  field_simp
  ring

/-- At fixed phase constant and oxide thickness, the derivative of ln(ks²·hs²/(bs + hs)) with respect to ln hs is 2 − hs/(bs + hs). This is the relative change of the inferred minimum attenuation per relative change of the silicon thickness. -/
theorem min_attenuation_log_sensitivity_to_silicon_thickness (bs hs ks : ℝ) (hbs : 0 < bs) (hhs : 0 < hs) (hks : 0 < ks) :
    hs * deriv (fun hs ↦ log (ks ^ 2 * hs ^ 2 / (bs + hs))) hs = 2 - hs / (bs + hs) := by
  have hder : HasDerivAt (fun hs ↦ log (ks ^ 2 * hs ^ 2 / (bs + hs))) _ hs :=
    ((((hasDerivAt_id' _).fun_pow 2).const_mul (ks ^ 2)).fun_div ((hasDerivAt_id' _).const_add bs) (by positivity)).log (by positivity)
  rw [hder.deriv]
  field_simp
  ring

/-- At fixed ka > 0, the derivative of the logarithmic conductivity ratio u = −arsinh(ps/ka) with respect to the impedance phase ps is −1/(ka·cosh(arsinh(ps/ka))). -/
theorem log_conductivity_ratio_derivative_wrt_impedance_phase (ka ps : ℝ) (hka : 0 < ka) :
    deriv (fun ps ↦ -arsinh (ps / ka)) ps = (-1) / (ka * cosh (arsinh (ps / ka))) := by
  have hder : HasDerivAt (fun ps ↦ -arsinh (ps / ka)) _ ps :=
    ((hasDerivAt_id' _).div_const ka).arsinh.fun_neg
  rw [hder.deriv]
  simp
  ring

end ErrorCoefficientsForInferringTheParameters
